import Mathlib

/-!
# Site blocking by interstitial carbon in ferrite

Carbon occupies interstitial sites of a fixed body-centred iron lattice with bs sites per iron atom. Each carbon atom removes zs sites, its own included, and the blocked groups are taken not to overlap. At carbon-to-iron atom ratio θ the model gives the activity a = exp(μ/k_BT) = Ks·θ/(bs − zs·θ), where μ is the carbon chemical potential relative to a fixed reservoir. Ks = exp(g/k_BT), with g the composition-independent free energy per carbon atom without its configurational part. The carbon mole fraction is x = θ/(1 + θ). Two readings have atom ratios p and q; v and w are their respective values of μ/k_BT. Kf is the value of Ks computed from these readings, and the blocking number inferred from them is bs/p − Kf·exp(−v).
-/

open Real

namespace SiteBlockingByInterstitialCarbonIn

/-- Writing the atom ratio as x/(1 − x) turns the model's carbon activity into Ks·x/(bs − (bs + zs)·x), where x is the carbon mole fraction. -/
theorem activity_in_terms_of_mole_fraction (Ks zs bs x : ℝ) (hKs : 0 < Ks) (hzs : 0 < zs) (hbs : 0 < bs) (hx : 0 < x)
    (hne : bs - zs * (x / (1 - x)) ≠ 0) (hne1 : 1 - x ≠ 0) (hne2 : bs - (bs + zs) * x ≠ 0) :
    Ks * (x / (1 - x)) / (bs - zs * (x / (1 - x))) = Ks * x / (bs - (bs + zs) * x) := by
  field_simp
  ring

/-- When the model's reciprocal activities at the atom ratios p and q are put into the two-reading formula for the free-energy factor, the result is Ks. -/
theorem two_activities_recover_free_energy_factor (p q Ks zs bs : ℝ) (hp : 0 < p) (hq : 0 < q) (hKs : 0 < Ks) (hzs : 0 < zs) (hbs : 0 < bs)
    (hne : (bs - zs * p) / (Ks * p) - (bs - zs * q) / (Ks * q) ≠ 0) :
    bs * (1 / p - 1 / q) / ((bs - zs * p) / (Ks * p) - (bs - zs * q) / (Ks * q)) = Ks := by
  grind

/-- The derivative of the inferred blocking number with respect to w, the second reading's chemical potential over k_BT, is Kf divided by the second activity minus the first. -/
theorem deriv_inferred_blocking_number_second_reading (p q bs v w Kf : ℝ) (hp : 0 < p) (hq : 0 < q) (hbs : 0 < bs) (hv : 0 < v) (hw : 0 < w)
    (hne : exp (-v) - exp (-w) ≠ 0) (hne1 : exp w - exp v ≠ 0)
    (eKf : Kf = bs * (1 / p - 1 / q) / (exp (-v) - exp (-w))) :
    deriv (fun w ↦ bs / p - bs * (1 / p - 1 / q) / (exp (-v) - exp (-w)) * exp (-v)) w = Kf / (exp w - exp v) := by
  subst eKf
  have hder : HasDerivAt (fun w ↦ bs / p - bs * (1 / p - 1 / q) / (exp (-v) - exp (-w)) * exp (-v)) _ w :=
    (((hasDerivAt_const _ (bs * (1 / p - 1 / q))).fun_div ((hasDerivAt_id' _).fun_neg.exp.const_sub (exp (-v))) hne).mul_const (exp (-v))).const_sub (bs / p)
  rw [hder.deriv]
  simp only [Real.exp_add, Real.exp_sub, Real.exp_neg]
  field_simp
  ring

/-- The derivative of the inferred blocking number with respect to v, the first reading's chemical potential over k_BT, is −Kf divided by the second activity minus the first. -/
theorem deriv_inferred_blocking_number_first_reading (p q bs v w Kf : ℝ) (hp : 0 < p) (hq : 0 < q) (hbs : 0 < bs) (hv : 0 < v) (hw : 0 < w)
    (hne : exp (-v) - exp (-w) ≠ 0) (hne1 : exp w - exp v ≠ 0)
    (eKf : Kf = bs * (1 / p - 1 / q) / (exp (-v) - exp (-w))) :
    deriv (fun v ↦ bs / p - bs * (1 / p - 1 / q) / (exp (-v) - exp (-w)) * exp (-v)) v = (-Kf) / (exp w - exp v) := by
  subst eKf
  have hder : HasDerivAt (fun v ↦ bs / p - bs * (1 / p - 1 / q) / (exp (-v) - exp (-w)) * exp (-v)) _ v :=
    (((hasDerivAt_const _ (bs * (1 / p - 1 / q))).fun_div ((hasDerivAt_id' _).fun_neg.exp.sub_const (exp (-w))) hne).fun_mul (hasDerivAt_id' _).fun_neg.exp).const_sub (bs / p)
  rw [hder.deriv]
  simp only [Real.exp_add, Real.exp_sub, Real.exp_neg]
  field_simp
  ring

/-- The logarithm of the model's ratio of activity to mole fraction, Ks/(bs − (bs + zs)·x), has the slope 1 + zs/bs in x at x = 0. -/
theorem dilute_slope_of_log_activity_coefficient (Ks zs bs : ℝ) (hKs : 0 < Ks) (hzs : 0 < zs) (hbs : 0 < bs)
    (hne : bs - (bs + zs) * 0 ≠ 0) :
    deriv (fun x ↦ log (Ks / (bs - (bs + zs) * x))) 0 = 1 + zs / bs := by
  have hder : HasDerivAt (fun x ↦ log (Ks / (bs - (bs + zs) * x))) _ 0 :=
    ((hasDerivAt_const _ Ks).fun_div (((hasDerivAt_id' _).const_mul (bs + zs)).const_sub bs) (by positivity)).log (by positivity)
  rw [hder.deriv]
  grind

/-- The derivative of the saturation atom ratio bs/zs with respect to the blocking number zs is −bs/zs². -/
theorem deriv_saturation_ratio_blocking_number (zs bs : ℝ) (hzs : 0 < zs) (hbs : 0 < bs) :
    deriv (fun zs ↦ bs / zs) zs = (-bs) / zs ^ 2 := by
  have hder : HasDerivAt (fun zs ↦ bs / zs) _ zs :=
    (hasDerivAt_const _ bs).fun_div (hasDerivAt_id' _) (by positivity)
  rw [hder.deriv]
  ring

end SiteBlockingByInterstitialCarbonIn
